import Mathlib

/-!
# Stitching ripple of overlapping laser scans in solid-phase regrowth of silicon

A laser scans an amorphous silicon layer along parallel tracks of pitch ss. The crystal regrows at velocity v₀·exp(−E/(k_B·T)), and the depths from separate scans add. One scan gives temperature T = T₀ + ΔT·exp(−u), where u = y²/w² + t²/τ² (lateral distance y, time t, beam half-width w, time constant τ). With T_p = T₀ + ΔT, Aa = E/(k_B·T_p) and ths = ΔT/T_p, the Arrhenius exponent E/(k_B·T) is Aa/(1 − ths·(1 − exp(−u))). Linearised in u, it gives a Gaussian regrown stripe of 1/e half-width gg = w/√(Aa·ths). Harmonic m of the summed depth profile then has relative amplitude 2·exp(−m²q), with q = π²·gg²/ss². Only odd harmonics m = 2j + 1 contribute to the ripple, half the crest-to-trough difference divided by the mean depth. For q ≥ 1 the ripple is approximately 2·exp(−q). These formulas are taken as given.
-/

open Real

namespace StitchingRippleOfOverlappingLaserScans

/-- The derivative of the Arrhenius exponent with respect to u at u = 0, where the temperature peaks, equals Aa·ths. -/
theorem arrhenius_exponent_slope_at_peak (Aa ths : ℝ) (hAa : 0 < Aa) (hths : 0 < ths) (hne : 1 - ths * (1 - exp (-0)) ≠ 0) :
    deriv (fun u ↦ Aa / (1 - ths * (1 - exp (-u)))) 0 = Aa * ths := by
  have hder : HasDerivAt (fun u ↦ Aa / (1 - ths * (1 - exp (-u)))) _ 0 :=
    (hasDerivAt_const _ Aa).fun_div ((((hasDerivAt_id' _).fun_neg.exp.const_sub 1).const_mul ths).const_sub 1) (by positivity)
  rw [hder.deriv]
  norm_num

/-- For a harmonic index m = 2j + 1 with j > 0, m² − 1 equals 4j(j + 1). -/
theorem odd_harmonic_index_sq_sub_one (j : ℝ) (hj : 0 < j) :
    (2 * j + 1) ^ 2 - 1 = 4 * j * (j + 1) := by
  ring

/-- For the approximate ripple r = 2·exp(−π²·gg²/ss²) at fixed stripe half-width gg, the logarithmic derivative with respect to the pitch, (ss/r)·dr/d(ss), equals 2π²·gg²/ss², that is, 2q. -/
theorem ripple_log_derivative_in_pitch_eq_two_q (gg ss : ℝ) (hgg : 0 < gg) (hss : 0 < ss) :
    ss * deriv (fun ss ↦ 2 * exp ((-π ^ 2) * gg ^ 2 / ss ^ 2)) ss / (2 * exp ((-π ^ 2) * gg ^ 2 / ss ^ 2)) = 2 * π ^ 2 * gg ^ 2 / ss ^ 2 := by
  have hder : HasDerivAt (fun ss ↦ 2 * exp ((-π ^ 2) * gg ^ 2 / ss ^ 2)) _ ss :=
    ((hasDerivAt_const _ ((-π ^ 2) * gg ^ 2)).fun_div ((hasDerivAt_id' _).fun_pow 2) (by positivity)).exp.const_mul 2
  rw [hder.deriv]
  field_simp
  ring

end StitchingRippleOfOverlappingLaserScans
